import Mathlib

/-!
# Cobalt gettering from silicon into an Al-Si melt

Dissolved Co passes between a silicon wafer and an Al-Si melt at a fixed anneal temperature T. Both are treated as well-mixed reservoirs, Co is conserved, and the melt starts free of Co. The first-order rate constants are u (silicon to melt) and v (melt to silicon), and t is the anneal time. Ft is the amount of Co left in the silicon at time t divided by the initial amount, and req is its equilibrium value.

For the temperature dependence, b = 1/(k_B T). The equilibrium fraction is written Rs = R0·exp(−H·b) and the total rate constant u + v is r0·exp(−Q·b), with prefactors R0 and r0 and Arrhenius energies H and Q. xs is the total rate constant times t, the anneal time counted in time constants.
-/

open Real

namespace CobaltGetteringFromSiliconIntoAn

/-- The fraction of Co left in the silicon, f(t) = req + (1 − req)·exp(−(u + v)t), satisfies the rate equation df/dt = −u·f + v·(1 − f). -/
theorem fraction_left_satisfies_exchange_rate_equation (u v t req Ft : ℝ) (hu : 0 < u) (hv : 0 < v) (ht : 0 < t) (ereq : req = v / (u + v))
    (eFt : Ft = req + (1 - req) * exp ((-(u + v)) * t)) :
    deriv (fun t ↦ v / (u + v) + (1 - v / (u + v)) * exp ((-(u + v)) * t)) t = (-u) * Ft + v * (1 - Ft) := by
  subst eFt ereq
  have hder : HasDerivAt (fun t ↦ v / (u + v) + (1 - v / (u + v)) * exp ((-(u + v)) * t)) _ t :=
    (((hasDerivAt_id' _).const_mul (-(u + v))).exp.const_mul (1 - v / (u + v))).const_add (v / (u + v))
  rw [hder.deriv]
  field_simp
  ring

/-- At fixed anneal time, the derivative of the fraction of Co left in the silicon with respect to b = 1/(k_B T) is Q·xs·exp(−xs)·(1 − Rs) − H·Rs·(1 − exp(−xs)). -/
theorem deriv_fraction_left_wrt_inverse_temperature (t R0 H r0 Q b Rs xs : ℝ) (ht : 0 < t) (hR0 : 0 < R0) (hH : 0 < H) (hr0 : 0 < r0)
    (hQ : 0 < Q) (hb : 0 < b) (eRs : Rs = R0 * exp ((-H) * b))
    (exs : xs = r0 * t * exp ((-Q) * b)) :
    deriv (fun b ↦ R0 * exp ((-H) * b) + (1 - R0 * exp ((-H) * b)) * exp (-(r0 * t * exp ((-Q) * b)))) b = Q * xs * exp (-xs) * (1 - Rs) - H * Rs * (1 - exp (-xs)) := by
  subst exs eRs
  have hder : HasDerivAt (fun b ↦ R0 * exp ((-H) * b) + (1 - R0 * exp ((-H) * b)) * exp (-(r0 * t * exp ((-Q) * b)))) _ b :=
    (((hasDerivAt_id' _).const_mul (-H)).exp.const_mul R0).fun_add (((((hasDerivAt_id' _).const_mul (-H)).exp.const_mul R0).const_sub 1).fun_mul (((hasDerivAt_id' _).const_mul (-Q)).exp.const_mul (r0 * t)).fun_neg.exp)
  rw [hder.deriv]
  ring

end CobaltGetteringFromSiliconIntoAn
